import Mathlib

/-!
# Thermal stress across a metal line on a polymer layer

A metal line lies on a polymer layer above a wafer at constant temperature. The line is heated and stays elastic; the polymer is modelled as carrying shear alone. xs is the position across the width, measured from the centre of the line. bs is the width of the line, hs its thickness, and Bs its stiffness for stretch across the width at fixed length with a free top surface. ps is the thickness of the polymer and Gs its shear modulus. Ss = MαΔθ is the magnitude of the fully constrained stress change, with the biaxial modulus M and linear expansion coefficient α of the line and its temperature change Δθ. ls = √(Bs·hs·ps/Gs) is the decay length. The function under the derivative is the displacement u of the line relative to the wafer, and the stress change across the width is Bs·du/dxs − Ss.
-/

open Real

namespace ThermalStressAcrossAMetalLine

/-- At the edge xs = bs/2, the stiffness times the displacement gradient equals Ss. The stress change across the width is therefore zero there. -/
theorem stretch_stress_at_edge_eq_thermal_stress (Bs hs ps Gs Ss bs : ℝ) (hBs : 0 < Bs) (hhs : 0 < hs) (hps : 0 < ps) (hGs : 0 < Gs)
    (hSs : 0 < Ss) (hbs : 0 < bs) :
    Bs * deriv (fun xs ↦ Ss * √(Bs * hs * ps / Gs) / Bs * sinh (xs / √(Bs * hs * ps / Gs)) / cosh (bs / (2 * √(Bs * hs * ps / Gs)))) (bs / 2) = Ss := by
  have hder : HasDerivAt (fun xs ↦ Ss * √(Bs * hs * ps / Gs) / Bs * sinh (xs / √(Bs * hs * ps / Gs)) / cosh (bs / (2 * √(Bs * hs * ps / Gs)))) _ (bs / 2) :=
    (((hasDerivAt_id' _).div_const (√(Bs * hs * ps / Gs))).sinh.const_mul (Ss * √(Bs * hs * ps / Gs) / Bs)).div_const (cosh (bs / (2 * √(Bs * hs * ps / Gs))))
  rw [hder.deriv]
  field_simp

/-- For the given displacement, the stress change across the width at a position xs > 0 is −Ss·(1 − cosh(xs/ls)/cosh(bs/(2·ls))). -/
theorem stress_profile_across_width (xs Bs hs ps Gs Ss bs ls : ℝ) (hxs : 0 < xs) (hBs : 0 < Bs) (hhs : 0 < hs) (hps : 0 < ps)
    (hGs : 0 < Gs) (hSs : 0 < Ss) (hbs : 0 < bs) (els : ls = √(Bs * hs * ps / Gs)) :
    Bs * deriv (fun xs ↦ Ss * √(Bs * hs * ps / Gs) / Bs * sinh (xs / √(Bs * hs * ps / Gs)) / cosh (bs / (2 * √(Bs * hs * ps / Gs)))) xs - Ss = (-Ss) * (1 - cosh (xs / ls) / cosh (bs / (2 * ls))) := by
  subst els
  have hder : HasDerivAt (fun xs ↦ Ss * √(Bs * hs * ps / Gs) / Bs * sinh (xs / √(Bs * hs * ps / Gs)) / cosh (bs / (2 * √(Bs * hs * ps / Gs)))) _ xs :=
    (((hasDerivAt_id' _).div_const (√(Bs * hs * ps / Gs))).sinh.const_mul (Ss * √(Bs * hs * ps / Gs) / Bs)).div_const (cosh (bs / (2 * √(Bs * hs * ps / Gs))))
  rw [hder.deriv]
  field_simp
  ring

end ThermalStressAcrossAMetalLine
